import Mathlib

/-!
# Exponential coupling distributions in the decimation flow of the random transverse-field Ising chain

An Ising chain with random bonds J and transverse fields h is renormalized by repeatedly decimating its largest coupling Ω. The premises are that the strong-coupling decimation rules apply at every step and that the distributions are exponential: ζ = ln(Ω/J) has density pp·exp(−pp·ζ), and β = ln(Ω/h) has density qq·exp(−qq·β).

G is the flow parameter ln(Ω₀/Ω), with Ω₀ a reference energy. The flow equations for the rates are d(pp)/dG = d(qq)/dG = −pp·qq, so qq − pp is constant. This constant is written 1/z, where z is the dynamical exponent. Both theorems take G > 0, z > 0, pp = 1/(z(exp(G/z) − 1)) and qq = pp + 1/z, with nonzero denominators. For these densities, the disorder average of (J/h)^s is pp·qq/((pp + s)(qq − s)).
-/

open Real

namespace ExponentialCouplingDistributionsInTheDecimation

/-- The derivative of the bond rate pp = 1/(z(exp(G/z) − 1)) with respect to the flow parameter G equals −pp·qq, where qq = pp + 1/z. -/
theorem bond_rate_satisfies_flow_equation (G z pp qq : ℝ) (hG : 0 < G) (hz : 0 < z) (hne : z * (exp (G / z) - 1) ≠ 0)
    (epp : pp = 1 / (z * (exp (G / z) - 1))) (eqq : qq = pp + 1 / z) :
    deriv (fun G ↦ 1 / (z * (exp (G / z) - 1))) G = (-pp) * qq := by
  subst eqq epp
  have hder : HasDerivAt (fun G ↦ 1 / (z * (exp (G / z) - 1))) _ G :=
    (hasDerivAt_const _ 1).fun_div ((((hasDerivAt_id' _).div_const z).exp.sub_const 1).const_mul z) hne
  rw [hder.deriv]
  grind

/-- At s = 1/z, the expression pp·qq/((pp + s)(qq − s)) for the disorder average of (J/h)^s equals 1. -/
theorem coupling_ratio_moment_eq_one_at_inverse_z (G z pp qq : ℝ) (hG : 0 < G) (hz : 0 < z) (hne : z * (exp (G / z) - 1) ≠ 0)
    (hne1 : (pp + 1 / z) * (qq - 1 / z) ≠ 0) (epp : pp = 1 / (z * (exp (G / z) - 1)))
    (eqq : qq = pp + 1 / z) :
    pp * qq / ((pp + 1 / z) * (qq - 1 / z)) = 1 := by
  subst eqq epp
  grind

end ExponentialCouplingDistributionsInTheDecimation
